import Mathlib

/-!
# A quantum dot in a uniform electric field: internal field and shifted parabola

A spherical semiconductor dot of relative permittivity a lies in surroundings of relative permittivity b, in an applied electric field that is uniform with strength g far from the dot. The field inside the dot is taken as uniform, and the dot adds a dipole term to the potential outside. Continuity of the potential at the surface makes the dipole coefficient divided by the cubed radius equal to g minus the internal field.

For a carrier in a dot with parabolic confinement, m is the effective mass, q the charge (positive here, as for a hole), f the field inside the dot, v the angular frequency of the confinement, and z the carrier's coordinate along the field, measured from the dot's centre and taken as positive.
-/

open Real

namespace AQuantumDotInAUniform

/-- The internal field 3bg/(a + 2b) satisfies the continuity condition for the normal displacement at the surface of the sphere, with the dipole term given by g minus this field. -/
theorem internal_field_satisfies_displacement_continuity (a b g : ℝ) (ha : 0 < a) (hb : 0 < b) (hg : 0 < g) :
    a * (3 * b * g / (a + 2 * b)) = b * (g + 2 * (g - 3 * b * g / (a + 2 * b))) := by
  field_simp
  ring

/-- The potential energy along the field, confinement plus field term, equals the same parabola with its centre moved by qf/(mv²) and its energy lowered by q²f²/(2mv²). -/
theorem parabolic_potential_in_field_eq_shifted_parabola (m q f v z : ℝ) (hm : 0 < m) (hq : 0 < q) (hf : 0 < f) (hv : 0 < v) (hz : 0 < z) :
    m * v ^ 2 * z ^ 2 / 2 - q * f * z = m * v ^ 2 * (z - q * f / (m * v ^ 2)) ^ 2 / 2 - q ^ 2 * f ^ 2 / (2 * m * v ^ 2) := by
  field_simp
  ring

end AQuantumDotInAUniform
